import Mathlib

/-!
# Self-consistent permittivity of a uniaxial polycrystal

A polycrystalline oxide consists of randomly oriented uniaxial grains without free charge. Static relative permittivities are p perpendicular to the c axis and q parallel to it. Each grain is modelled as a sphere of radius a in a homogeneous isotropic medium of permittivity ε, fixed by ⟨D⟩ = ε₀ε⟨E⟩ over the grains. This makes ε the positive root of 2x² − px − pq, that is ε = (p + √(p² + 8pq))/4.

For a grain with its c axis parallel or perpendicular to the far field, Ea is the strength of that field, r the distance from the grain's centre and u the cosine of the angle between the position vector and the far field. The potential outside is −Ea·r·u + a³bu/r², where b is the dipole coefficient, in units of field strength. The relative anisotropy is d = (q − p)/p.
-/

open Real

namespace SelfConsistentPermittivityOfAUniaxial

/-- For the potential of a uniform field plus a dipole term, the outward radial field at the surface of the sphere, on its outer side, is u(Ea + 2b). -/
theorem radial_field_just_outside_grain (a b Ea u : ℝ) (ha : 0 < a) (hb : 0 < b) (hEa : 0 < Ea) (hu : 0 < u) :
    -deriv (fun r ↦ (-Ea) * r * u + a ^ 3 * b * u / r ^ 2) a = u * (Ea + 2 * b) := by
  have hder : HasDerivAt (fun r ↦ (-Ea) * r * u + a ^ 3 * b * u / r ^ 2) _ a :=
    (((hasDerivAt_id' _).const_mul (-Ea)).mul_const u).fun_add ((hasDerivAt_const _ (a ^ 3 * b * u)).fun_div ((hasDerivAt_id' _).fun_pow 2) (by positivity))
  rw [hder.deriv]
  field_simp
  ring

/-- At the arithmetic mean (2p + q)/3 of the three principal permittivities, the quadratic 2x² − px − pq equals 2(p − q)²/9. -/
theorem quadratic_at_arithmetic_mean (p q : ℝ) (hp : 0 < p) (hq : 0 < q) :
    2 * ((2 * p + q) / 3) ^ 2 - p * ((2 * p + q) / 3) - p * q = 2 * (p - q) ^ 2 / 9 := by
  ring

/-- At the harmonic mean 3pq/(p + 2q) of the three principal permittivities, the quadratic 2x² − px − pq equals −4pq(p − q)²/(p + 2q)². -/
theorem quadratic_at_harmonic_mean (p q : ℝ) (hp : 0 < p) (hq : 0 < q) :
    2 * (3 * p * q / (p + 2 * q)) ^ 2 - p * (3 * p * q / (p + 2 * q)) - p * q = (-4) * p * q * (p - q) ^ 2 / (p + 2 * q) ^ 2 := by
  field_simp
  ring

/-- With q = p(1 + d) and p held fixed, the derivative of the self-consistent permittivity with respect to d is p/3 at d = 0. -/
theorem permittivity_slope_at_zero_anisotropy (p : ℝ) (hp : 0 < p) :
    deriv (fun d ↦ p * (1 + √(9 + 8 * d)) / 4) 0 = p / 3 := by
  have hder : HasDerivAt (fun d ↦ p * (1 + √(9 + 8 * d)) / 4) _ 0 :=
    ((((((hasDerivAt_id' _).const_mul 8).const_add 9).sqrt (by positivity)).const_add 1).const_mul p).div_const 4
  rw [hder.deriv]
  ring

end SelfConsistentPermittivityOfAUniaxial
